import Mathlib

/-!
# A two-dimensional saddle point and linear interpolation on triangles

Near a two-dimensional saddle point, a band's energy, measured from the saddle energy, is taken to be hb²·kx²/(2·ma) − hb²·ky²/(2·mb). Here hb is the reduced Planck constant ħ, ma and mb are positive effective masses, and kx, ky are wave-vector components measured from the saddle. Dl is a chosen positive energy scale, and pp, qq are dimensionless wave-vector coordinates.

The linear scheme for the density of states interpolates the band linearly on triangles of a mesh in pp, qq. Consider a triangle with two corners at the saddle energy and the third higher by en > 0. The fraction of its area with interpolated energy below y, also measured from the saddle energy, is taken as given: 1 − (1 − y/en)² for 0 ≤ y ≤ en. The triangle's contribution to the density of states is proportional to this fraction's derivative with respect to y.
-/

open Real

namespace ATwoDimensionalSaddlePointAnd

/-- With pp and qq the sum and the difference of hb·kx/√(2·ma) and hb·ky/√(2·mb), each divided by √Dl, the band energy hb²·kx²/(2·ma) − hb²·ky²/(2·mb) equals Dl·pp·qq. -/
theorem saddle_energy_factorises (ma mb hb Dl kx ky pp qq : ℝ) (hma : 0 < ma) (hmb : 0 < mb) (hhb : 0 < hb) (hDl : 0 < Dl)
    (epp : pp = (hb * kx / √(2 * ma) + hb * ky / √(2 * mb)) / √Dl)
    (eqq : qq = (hb * kx / √(2 * ma) - hb * ky / √(2 * mb)) / √Dl) :
    Dl * pp * qq = hb ^ 2 * kx ^ 2 / (2 * ma) - hb ^ 2 * ky ^ 2 / (2 * mb) := by
  subst eqq epp
  grind

/-- The expression 1 − (1 − y/en)² for the area fraction below energy y, in a triangle with corner energies 0, 0 and en > 0, has derivative 2/en with respect to y at y = 0. -/
theorem area_fraction_slope_at_saddle_energy (en : ℝ) (hen : 0 < en) :
    deriv (fun y ↦ 1 - (1 - y / en) ^ 2) 0 = 2 / en := by
  have hder : HasDerivAt (fun y ↦ 1 - (1 - y / en) ^ 2) _ 0 :=
    ((((hasDerivAt_id' _).div_const en).const_sub 1).fun_pow 2).const_sub 1
  rw [hder.deriv]
  ring

end ATwoDimensionalSaddlePointAnd
